import Mathlib

/-!
# Optimum oxygen share for etching SiC in SF₆/O₂ and its behaviour at large aa

Silicon carbide is etched steadily in an SF₆/O₂ feed with molar O₂ share f. The removal coefficients are aa·(1 − f) for silicon and bb·(1 − f) + (bb + dd)·f for carbon. Here aa and bb are the coefficients of silicon and carbon in pure SF₆, bb + dd is the carbon coefficient at the oxygen end of the scale, and dd is the difference between the two carbon values. The etch rate, in SiC formula units per area and time, is the inverse of the sum of the inverse removal coefficients.

ff is the O₂ share at the maximum of the rate, and xx = ff/(1 − ff) is the O₂-to-SF₆ flow ratio there. The formula for xx is a premise. The variable yy stands for 1/√aa, so yy = 0 corresponds to the limit of large aa.
-/

open Real

namespace OptimumOxygenShareForEtchingSic

/-- From the optimum O₂-to-SF₆ flow ratio xx it follows that the SF₆ share of the feed at the optimum, 1 − ff, equals (bb + dd)/(dd + √(aa·dd)). -/
theorem sf6_share_at_optimum (aa bb dd xx ff : ℝ) (haa : 0 < aa) (hbb : 0 < bb) (hdd : 0 < dd) (hne : 1 + xx ≠ 0)
    (exx : xx = (√(aa * dd) - bb) / (bb + dd)) (eff : ff = xx / (1 + xx)) :
    1 - ff = (bb + dd) / (dd + √(aa * dd)) := by
  subst eff exx
  grind

/-- The SF₆ share at the optimum, written as a function of yy, has the derivative (bb + dd)/√dd with respect to yy at yy = 0. -/
theorem deriv_optimum_sf6_share_at_zero (bb dd : ℝ) (hbb : 0 < bb) (hdd : 0 < dd) (hne : dd * 0 + √dd ≠ 0) :
    deriv (fun yy ↦ (bb + dd) * yy / (dd * yy + √dd)) 0 = (bb + dd) / √dd := by
  have hder : HasDerivAt (fun yy ↦ (bb + dd) * yy / (dd * yy + √dd)) _ 0 :=
    ((hasDerivAt_id' _).const_mul (bb + dd)).fun_div (((hasDerivAt_id' _).const_mul dd).add_const (√dd)) (by positivity)
  rw [hder.deriv]
  field_simp
  ring

/-- The maximum etch rate, written as the function (bb + dd)/(1 + √dd·yy)² of yy, has the derivative −2·(bb + dd)·√dd with respect to yy at yy = 0. -/
theorem deriv_max_etch_rate_at_zero (bb dd : ℝ) (hbb : 0 < bb) (hdd : 0 < dd) (hne : (1 + √dd * 0) ^ 2 ≠ 0) :
    deriv (fun yy ↦ (bb + dd) / (1 + √dd * yy) ^ 2) 0 = (-2) * (bb + dd) * √dd := by
  have hder : HasDerivAt (fun yy ↦ (bb + dd) / (1 + √dd * yy) ^ 2) _ 0 :=
    (hasDerivAt_const _ (bb + dd)).fun_div ((((hasDerivAt_id' _).const_mul (√dd)).const_add 1).fun_pow 2) (by positivity)
  rw [hder.deriv]
  ring

end OptimumOxygenShareForEtchingSic
